import Mathlib

/-!
# Junction-depth errors from interpolating an exponential dopant tail

A donor profile C(x) = C₀·exp(−x/L) meets a uniform acceptor background C_B at the junction depth x_J, which is estimated by interpolation between two grid nodes a distance h apart. Here u = h/L, v = h/(2L), and th is the junction's distance from the shallower node divided by h. Errors are estimated minus true depth.

With exact nodal values, linear interpolation of C has the error h·[(1 − exp(−th·u))/(1 − exp(−u)) − th]. Its maximum over th is L·F(v), where F(v) = q(v) + ln(sinh v/v) and q(v) = v·coth v − 1.

For logarithmic interpolation, the concentrations at the shallower and deeper node carry error factors exp(ea/10) and exp(eb/10), so ln(C/C_B) takes the values th·u + ea/10 and −(1 − th)·u + eb/10. The line through these vanishes at the distance sg·h from the shallower node.
-/

open Real

namespace JunctionDepthErrorsFromInterpolatingAn

/-- For positive u and th, the derivative of the linear-interpolation error, in units of h, with respect to the offset th is u/(1 − exp(−u))·exp(−th·u) − 1. -/
theorem linear_interpolation_error_deriv_offset (u th : ℝ) (hu : 0 < u) (hth : 0 < th) (hne : 1 - exp (-u) ≠ 0) :
    deriv (fun th ↦ (1 - exp ((-th) * u)) / (1 - exp (-u)) - th) th = u / (1 - exp (-u)) * exp ((-th) * u) - 1 := by
  have hder : HasDerivAt (fun th ↦ (1 - exp ((-th) * u)) / (1 - exp (-u)) - th) _ th :=
    ((((hasDerivAt_id' _).fun_neg.mul_const u).exp.const_sub 1).div_const (1 - exp (-u))).fun_sub (hasDerivAt_id' _)
  rw [hder.deriv]
  ring

/-- For v > 0, the function F(v), the worst linear-interpolation error in units of L, has the derivative dF/dv = v − q(v)²/v. -/
theorem worst_error_deriv_half_reduced_spacing (v : ℝ) (hv : 0 < v) :
    deriv (fun v ↦ v * cosh v / sinh v - 1 + log (sinh v / v)) v = v - (v * cosh v / sinh v - 1) ^ 2 / v := by
  have hder : HasDerivAt (fun v ↦ v * cosh v / sinh v - 1 + log (sinh v / v)) _ v :=
    ((((hasDerivAt_id' _).fun_mul (hasDerivAt_id' _).cosh).fun_div (hasDerivAt_id' _).sinh (by positivity)).sub_const 1).fun_add (((hasDerivAt_id' _).sinh.fun_div (hasDerivAt_id' _) (by positivity)).log (by positivity))
  rw [hder.deriv]
  field_simp
  ring

/-- For positive u, th, ea and eb and distinct nodal values of ln(C/C_B), the depth error of logarithmic interpolation in units of L, u·(sg − th), equals the sum of the nodal errors ea/10 and eb/10 in ln C, weighted by 1 − sg and sg respectively. -/
theorem log_interpolation_error_eq_weighted_nodal_errors (u th ea eb sg : ℝ) (hu : 0 < u) (hth : 0 < th) (hea : 0 < ea) (heb : 0 < eb)
    (hne : th * u + ea / 10 - ((-(1 - th)) * u + eb / 10) ≠ 0)
    (esg : sg = (th * u + ea / 10) / (th * u + ea / 10 - ((-(1 - th)) * u + eb / 10))) :
    u * (sg - th) = (1 - sg) * ea / 10 + sg * eb / 10 := by
  subst esg
  grind

end JunctionDepthErrorsFromInterpolatingAn
